import Mathlib

/-!
# Thickness shrinkage of a resist film bonded to a rigid wafer

A uniform resist film loses volume during deprotection while bonded to a rigid wafer. It is isotropic, linearly elastic and initially stress-free; strains are treated to first order. Total in-plane strain and vertical stress are zero.

Y is Young's modulus and p the Poisson ratio; lam = Yp/((1+p)(1−2p)) is Lamé's first parameter and shear = Y/(2(1+p)) the shear modulus. e is the linear shrinkage of a free film, which loses the volume fraction 3e. s is the relative thickness shrinkage of the clamped film, and also its fractional volume loss. Both count positive for contraction.

The elastic strains are e, e and e−s, so the elastic energy density is (lam/2)(3e−s)² + shear·(2e² + (e−s)²). Hooke's law gives the in-plane tensile stress σ = Ye/(1−p) and s = e(1+p)/(1−p); (1+p)/(1−p) is called the clamping factor. The theorems assume positive e, Y, p and nonzero denominators.
-/

open Real

namespace ThicknessShrinkageOfAResistFilm

/-- The derivative of the elastic energy density with respect to the thickness shrinkage s vanishes at s = e(1+p)/(1−p). -/
theorem elastic_energy_stationary_at_clamped_shrinkage (e Y p : ℝ) (he : 0 < e) (hY : 0 < Y) (hp : 0 < p) (hne : (1 + p) * (1 - 2 * p) ≠ 0)
    (hne1 : 1 - p ≠ 0) :
    deriv (fun s ↦ Y * p / ((1 + p) * (1 - 2 * p)) / 2 * (3 * e - s) ^ 2 + Y / (2 * (1 + p)) * (2 * e ^ 2 + (e - s) ^ 2)) (e * (1 + p) / (1 - p)) = 0 := by
  have hder : HasDerivAt (fun s ↦ Y * p / ((1 + p) * (1 - 2 * p)) / 2 * (3 * e - s) ^ 2 + Y / (2 * (1 + p)) * (2 * e ^ 2 + (e - s) ^ 2)) _ (e * (1 + p) / (1 - p)) :=
    ((((hasDerivAt_id' _).const_sub (3 * e)).fun_pow 2).const_mul (Y * p / ((1 + p) * (1 - 2 * p)) / 2)).fun_add (((((hasDerivAt_id' _).const_sub e).fun_pow 2).const_add (2 * e ^ 2)).const_mul (Y / (2 * (1 + p))))
  rw [hder.deriv]
  grind

/-- The ratio (3·lam + 2·shear)/(lam + 2·shear) of the Lamé parameters equals the clamping factor (1+p)/(1−p). -/
theorem lame_ratio_eq_clamping_factor (Y p lam shear : ℝ) (hY : 0 < Y) (hp : 0 < p) (hne : (1 + p) * (1 - 2 * p) ≠ 0)
    (hne1 : lam + 2 * shear ≠ 0) (hne2 : 1 - p ≠ 0)
    (elam : lam = Y * p / ((1 + p) * (1 - 2 * p))) (eshear : shear = Y / (2 * (1 + p))) :
    (3 * lam + 2 * shear) / (lam + 2 * shear) = (1 + p) / (1 - p) := by
  subst eshear elam
  grind

/-- The fractional volume loss 3e of the free film minus the loss e(1+p)/(1−p) of the clamped film equals 2(1−2p)e/(1−p). -/
theorem free_minus_clamped_volume_loss (e p : ℝ) (he : 0 < e) (hp : 0 < p) (hne : 1 - p ≠ 0) :
    3 * e - e * (1 + p) / (1 - p) = 2 * (1 - 2 * p) / (1 - p) * e := by
  field_simp
  ring

/-- The fractional volume loss of the free film minus that of the clamped film equals the elastic dilation ((1−2p)/Y)·2σ under the in-plane stress σ = Ye/(1−p). -/
theorem volume_loss_difference_eq_elastic_dilation (e Y p : ℝ) (he : 0 < e) (hY : 0 < Y) (hp : 0 < p) (hne : 1 - p ≠ 0) :
    3 * e - e * (1 + p) / (1 - p) = (1 - 2 * p) / Y * (2 * Y * e / (1 - p)) := by
  field_simp
  ring

/-- The derivative of the clamping factor (1+p)/(1−p) with respect to the Poisson ratio p is 2/(1−p)². -/
theorem deriv_clamping_factor_wrt_poisson_ratio (p : ℝ) (hp : 0 < p) (hne : 1 - p ≠ 0) (hne1 : (1 - p) ^ 2 ≠ 0) :
    deriv (fun p ↦ (1 + p) / (1 - p)) p = 2 / (1 - p) ^ 2 := by
  have hder : HasDerivAt (fun p ↦ (1 + p) / (1 - p)) _ p :=
    ((hasDerivAt_id' _).const_add 1).fun_div ((hasDerivAt_id' _).const_sub 1) hne
  rw [hder.deriv]
  ring

end ThicknessShrinkageOfAResistFilm
